import Mathlib

/-!
# RPA correction to the structure factor and on-top pair density of the electron gas

Consider the ground state of a uniform, spin-unpolarized electron gas in the random-phase approximation (RPA), in Hartree atomic units, with Fermi wave number k_F and interaction v = 4π/q². At wave number q and imaginary frequency iω, set z = q/(2k_F) and u = ω/(q·k_F). The symbol k is the coupling κ = 1/(πk_F), proportional to the density parameter r_s. The symbol w is the value f(z,u) of the reduced Lindhard function, defined by χ₀ = −(k_F/π²)·w, so that −vχ₀ = k·w/z². The theorems assume z, k and w positive.

The free structure factor is (6z/π)∫w du, and the RPA replaces w by w/(1 + k·w/z²). The resulting change in the pair-distribution function at zero separation is Δg(0) = −(72/π)∬ k·z³w²/(z² + k·w) dz du. All integrals run from 0 to ∞.
-/

open Real

namespace RpaCorrectionToTheStructureFactor

/-- The reduced RPA response w/(1 + k·w/z²) minus the reduced free response w equals −k·w²/(z² + k·w). -/
theorem rpa_minus_free_reduced_response (z k w : ℝ) (hz : 0 < z) (hk : 0 < k) (hw : 0 < w) :
    w / (1 + k * w / z ^ 2) - w = (-k) * w ^ 2 / (z ^ 2 + k * w) := by
  field_simp
  ring

/-- The integrand z³w²/(z² + k·w) of Δg(0), taken without the factor −72k/π, equals the coupling-independent term z·w² minus the remainder k·z·w³/(z² + k·w). -/
theorem on_top_integrand_split (z k w : ℝ) (hz : 0 < z) (hk : 0 < k) (hw : 0 < w) :
    z ^ 3 * w ^ 2 / (z ^ 2 + k * w) = z * w ^ 2 - k * z * w ^ 3 / (z ^ 2 + k * w) := by
  field_simp
  ring

/-- At fixed z and w, the integrand k·z³w²/(z² + k·w) of Δg(0), taken without the factor −72/π, has the derivative z⁵w²/(z² + k·w)² with respect to the coupling k. -/
theorem on_top_integrand_deriv_coupling (z k w : ℝ) (hz : 0 < z) (hk : 0 < k) (hw : 0 < w) :
    deriv (fun k ↦ k * z ^ 3 * w ^ 2 / (z ^ 2 + k * w)) k = z ^ 5 * w ^ 2 / (z ^ 2 + k * w) ^ 2 := by
  have hder : HasDerivAt (fun k ↦ k * z ^ 3 * w ^ 2 / (z ^ 2 + k * w)) _ k :=
    (((hasDerivAt_id' _).mul_const (z ^ 3)).mul_const (w ^ 2)).fun_div (((hasDerivAt_id' _).mul_const w).const_add (z ^ 2)) (by positivity)
  rw [hder.deriv]
  ring

end RpaCorrectionToTheStructureFactor
